import Mathlib

/-!
# Lattice losses in a hard-sphere cascade: first-order corrections to the mean and variance of the atom count

A silicon recoil of energy E starts a cascade of equal-mass hard-sphere collisions with independent branches. Each collision gives a fixed energy B < E_c to the lattice and divides the remainder uniformly between the two atoms. Atoms below the threshold E_c stop; N counts them, including the initial recoil.

With s = (E + B)/(E_c + B) > 2 and δ = B/(E_c + B), to first order in δ the mean of N is (2 − 2δ)s and its variance is (8 ln 2 − 5 + (2 − 8 ln 2)δ)s. These expressions are taken as given.

In the theorems x = E/E_c and d = B/E_c, so s = (x + d)/(1 + d) and δ = d/(1 + d). The constant c0 = 8 ln 2 − 5 is the lossless variance divided by x. Derivatives are with respect to d at fixed x.
-/

open Real

namespace LatticeLossesInAHardSphere

/-- For x > 0, the expression 2(x + d)/(1 + d)² for the mean number of stopped atoms has derivative 2 − 4x with respect to the relative lattice loss d at d = 0. -/
theorem mean_count_first_order_loss_coefficient (x : ℝ) (hx : 0 < x) (hne : (1 + 0) ^ 2 ≠ 0) :
    deriv (fun d ↦ 2 * (x + d) / (1 + d) ^ 2) 0 = 2 - 4 * x := by
  have hder : HasDerivAt (fun d ↦ 2 * (x + d) / (1 + d) ^ 2) _ 0 :=
    (((hasDerivAt_id' _).const_add x).const_mul 2).fun_div (((hasDerivAt_id' _).const_add 1).fun_pow 2) (by positivity)
  rw [hder.deriv]
  ring

/-- For x > 0, the expression (8 ln 2 − 5 + (2 − 8 ln 2)d/(1 + d))(x + d)/(1 + d) for the variance of the number of stopped atoms has derivative c0 − (16 ln 2 − 7)x with respect to the relative lattice loss d at d = 0, where c0 = 8 ln 2 − 5. -/
theorem count_variance_first_order_loss_coefficient (x c0 : ℝ) (hx : 0 < x) (ec0 : c0 = 8 * log 2 - 5) :
    deriv (fun d ↦ (8 * log 2 - 5 + (2 - 8 * log 2) * d / (1 + d)) * (x + d) / (1 + d)) 0 = c0 - (16 * log 2 - 7) * x := by
  subst ec0
  have hder : HasDerivAt (fun d ↦ (8 * log 2 - 5 + (2 - 8 * log 2) * d / (1 + d)) * (x + d) / (1 + d)) _ 0 :=
    (((((hasDerivAt_id' _).const_mul (2 - 8 * log 2)).fun_div ((hasDerivAt_id' _).const_add 1) (by positivity)).const_add (8 * log 2 - 5)).fun_mul ((hasDerivAt_id' _).const_add x)).fun_div ((hasDerivAt_id' _).const_add 1) (by positivity)
  rw [hder.deriv]
  ring

end LatticeLossesInAHardSphere
